import Mathlib

/-!
# Weiss ferromagnet: Brillouin-function coefficients and the specific-heat jump

Identical spins on a lattice are coupled by a ferromagnetic exchange between neighbours, without an external field. In molecular-field theory the spins are statistically independent, and the spin component M along the ordering axis has a probability proportional to exp(xM/s), where s is the spin quantum number. The reduced magnetisation, the mean of M/s, is then the Brillouin function B(x) = aa·coth(aa·x) − bb·coth(bb·x), with aa = (2s + 1)/(2s) and bb = 1/(2s). Its expansion for small x is B(x) = c₁x − c₃x³ + …, with c₁ = (aa² − bb²)/3 and c₃ = (aa⁴ − bb⁴)/45. The symbol Ds stands for s² + (s + 1)². On cooling through the Curie temperature, the specific heat per spin jumps upwards by 5s(s + 1)/Ds in units of the Boltzmann constant.
-/

open Real

namespace WeissFerromagnetBrillouinFunctionCoefficientsAnd

/-- The coefficient c₁ = (aa² − bb²)/3 of the Brillouin function equals (s + 1)/(3s). -/
theorem brillouin_linear_coefficient_in_terms_of_spin (s aa bb : ℝ) (hs : 0 < s) (eaa : aa = (2 * s + 1) / (2 * s)) (ebb : bb = 1 / (2 * s)) :
    (aa ^ 2 - bb ^ 2) / 3 = (s + 1) / (3 * s) := by
  subst ebb eaa
  field_simp
  ring

/-- The coefficient c₃ = (aa⁴ − bb⁴)/45 of the Brillouin function, which enters the expansion with a minus sign, equals (s + 1)Ds/(90s³). -/
theorem brillouin_cubic_coefficient_in_terms_of_spin (s Ds aa bb : ℝ) (hs : 0 < s) (eDs : Ds = s ^ 2 + (s + 1) ^ 2)
    (eaa : aa = (2 * s + 1) / (2 * s)) (ebb : bb = 1 / (2 * s)) :
    (aa ^ 4 - bb ^ 4) / 45 = (s + 1) * Ds / (90 * s ^ 3) := by
  subst ebb eaa eDs
  field_simp
  ring

end WeissFerromagnetBrillouinFunctionCoefficientsAnd
